import Mathlib

/-!
# Hydrogen atom balance and apparent activation energy in the H₂/Br₂ chain reaction

HBr forms from H₂ and Br₂ in a gas-phase radical chain with the rate constants k1 (Br₂ + M → 2 Br + M), k2 (Br + H₂ → HBr + H), k3 (H + Br₂ → HBr + Br), k4 (H + HBr → H₂ + Br) and k5 (2 Br + M → Br₂ + M). The concentrations of H₂, Br₂ and HBr are sH, sB and sP. Those of the Br and H atoms are Brs = √(k1·sB/k5) and Hs = k2·Brs·sH/(k3·sB + k4·sP).

The initial rate of HBr formation, without HBr present, is taken as 2·k2·√(k1/k5)·sH·√sB. Here k2 = aa·exp(−ea/(g·Ts)) and k1/k5 = bb·exp(−dd/(g·Ts)), with the gas constant g, the temperature Ts, the activation energy ea of the step Br + H₂, the molar dissociation energy dd of Br₂, and temperature-independent prefactors aa and bb.
-/

open Real

namespace HydrogenAtomBalanceAndApparentActivation

/-- At the atom concentrations Brs and Hs, the step Br + H₂ makes H atoms at the same rate as the steps H + Br₂ and H + HBr together consume them. -/
theorem hydrogen_atom_formation_eq_consumption (k1 k2 k3 k4 k5 sH sB sP Brs Hs : ℝ) (hk1 : 0 < k1) (hk2 : 0 < k2) (hk3 : 0 < k3)
    (hk4 : 0 < k4) (hk5 : 0 < k5) (hsH : 0 < sH) (hsB : 0 < sB) (hsP : 0 < sP)
    (eBrs : Brs = √(k1 * sB / k5)) (eHs : Hs = k2 * Brs * sH / (k3 * sB + k4 * sP)) :
    k2 * Brs * sH = k3 * Hs * sB + k4 * Hs * sP := by
  subst eHs eBrs
  field_simp

/-- The apparent activation energy of the initial rate, g·Ts² times the derivative of the logarithm of the rate with respect to temperature at fixed H₂ and Br₂ concentrations, is ea + dd/2. -/
theorem apparent_activation_energy_of_initial_rate (sH sB g Ts ea dd aa bb : ℝ) (hsH : 0 < sH) (hsB : 0 < sB) (hg : 0 < g) (hTs : 0 < Ts)
    (hea : 0 < ea) (hdd : 0 < dd) (haa : 0 < aa) (hbb : 0 < bb) :
    g * Ts ^ 2 * deriv (fun Ts ↦ log (2 * aa * exp ((-ea) / (g * Ts)) * √(bb * exp ((-dd) / (g * Ts))) * sH * √sB)) Ts = ea + dd / 2 := by
  have hder : HasDerivAt (fun Ts ↦ log (2 * aa * exp ((-ea) / (g * Ts)) * √(bb * exp ((-dd) / (g * Ts))) * sH * √sB)) _ Ts :=
    ((((((hasDerivAt_const _ (-ea)).fun_div ((hasDerivAt_id' _).const_mul g) (by positivity)).exp.const_mul (2 * aa)).fun_mul ((((hasDerivAt_const _ (-dd)).fun_div ((hasDerivAt_id' _).const_mul g) (by positivity)).exp.const_mul bb).sqrt (by positivity))).mul_const sH).mul_const (√sB)).log (by positivity)
  rw [hder.deriv]
  field_simp
  rw [Real.sq_sqrt (by positivity)]
  ring

end HydrogenAtomBalanceAndApparentActivation
